import Mathlib

/-!
# Box's chi-square approximation for a PCA residual with two double eigenvalues

A principal component model monitors Gaussian temperature readings with mean zero and known covariance. The residual statistic Q is the squared length of the part of the readings outside the retained components. The discarded eigenvalues of the covariance matrix are A and B, each occurring twice, and otherwise zero. The symbol q is a positive value of Q at which tail probabilities are taken. For A ≠ B, the probability that Q exceeds q is [A exp(−q/(2A)) − B exp(−q/(2B))]/(A − B).

Box's approximation replaces Q by g χ²(h), a scaled chi-square variable with h degrees of freedom and the same mean and variance as Q. Here g = (A² + B²)/(A + B) and h = 2(A + B)²/(A² + B²).
-/

open Real

namespace BoxSChiSquareApproximationFor

/-- Subtracting the square of the mean 2(A + B) from the second moment 8(A² + AB + B²) of Q gives the variance 4(A² + B²). -/
theorem variance_from_second_moment_and_mean (A B : ℝ) (hA : 0 < A) (hB : 0 < B) :
    8 * (A ^ 2 + A * B + B ^ 2) - (2 * (A + B)) ^ 2 = 4 * (A ^ 2 + B ^ 2) := by
  ring

/-- The derivative of A exp(−q/(2A)) with respect to A at fixed q is (1 + q/(2A)) exp(−q/(2A)), which is the tail probability of A χ²(4) at q. -/
theorem deriv_tail_term_eq_chi_square_four_tail (q A : ℝ) (hq : 0 < q) (hA : 0 < A) :
    deriv (fun A ↦ A * exp ((-q) / (2 * A))) A = (1 + q / (2 * A)) * exp ((-q) / (2 * A)) := by
  have hder : HasDerivAt (fun A ↦ A * exp ((-q) / (2 * A))) _ A :=
    (hasDerivAt_id' _).fun_mul ((hasDerivAt_const _ (-q)).fun_div ((hasDerivAt_id' _).const_mul 2) (by positivity)).exp
  rw [hder.deriv]
  field_simp
  ring

/-- The number of degrees of freedom h in Box's approximation equals 2 + 4AB/(A² + B²). -/
theorem box_degrees_of_freedom_eq_two_add (A B : ℝ) (hA : 0 < A) (hB : 0 < B) :
    2 * (A + B) ^ 2 / (A ^ 2 + B ^ 2) = 2 + 4 * A * B / (A ^ 2 + B ^ 2) := by
  field_simp
  ring

/-- The third cumulant 16(A³ + B³) of Q minus the third cumulant 8g³h of Box's approximation is 16AB(A − B)²/(A + B). -/
theorem third_cumulant_sub_box_third_cumulant (A B : ℝ) (hA : 0 < A) (hB : 0 < B) :
    16 * (A ^ 3 + B ^ 3) - 8 * ((A ^ 2 + B ^ 2) / (A + B)) ^ 3 * 2 * (A + B) ^ 2 / (A ^ 2 + B ^ 2) = 16 * A * B * (A - B) ^ 2 / (A + B) := by
  field_simp
  ring

/-- The difference between the eigenvalue A and Box's scale factor g is B(A − B)/(A + B). -/
theorem eigenvalue_sub_box_scale (A B : ℝ) (hA : 0 < A) (hB : 0 < B) :
    A - (A ^ 2 + B ^ 2) / (A + B) = B * (A - B) / (A + B) := by
  field_simp
  ring

end BoxSChiSquareApproximationFor
